import Mathlib

/-!
# Recovery of the ring current in a gapless superconducting film

A ring of a gapless superconducting film sits in a weak constant flux, with zero phase winding and fixed vector potential. After a pulse suppresses the order parameter, it recovers uniformly at the bath temperature. The current ratio y = I(t)/I(∞) equals the square of the normalised order parameter, and the Gor'kov–Eliashberg equation, taken as a premise, gives τ dy/dt = 2y(1 − y). Here τ = ξ²/D, with coherence length ξ and diffusion constant D. The quantity z = ln(y/(1 − y)) is used to fit τ, and dz/dy converts errors in y into errors in z.

In the first theorem, tt is the time t after the pulse, ts is τ, yy is y, and g is the constant (1 − y(0))/y(0). In the second, h1 is the current ratio y.
-/

open Real

namespace RecoveryOfTheRingCurrentIn

/-- For positive t, τ and g, the current ratio y = 1/(1 + g·exp(−2t/τ)) satisfies the recovery equation τ dy/dt = 2y(1 − y). -/
theorem logistic_curve_solves_current_recovery_equation (tt ts g yy : ℝ) (htt : 0 < tt) (hts : 0 < ts) (hg : 0 < g)
    (eyy : yy = 1 / (1 + g * exp ((-2) * tt / ts))) :
    ts * deriv (fun tt ↦ 1 / (1 + g * exp ((-2) * tt / ts))) tt = 2 * yy * (1 - yy) := by
  subst eyy
  have hder : HasDerivAt (fun tt ↦ 1 / (1 + g * exp ((-2) * tt / ts))) _ tt :=
    (hasDerivAt_const _ 1).fun_div (((((hasDerivAt_id' _).const_mul (-2)).div_const ts).exp.const_mul g).const_add 1) (by positivity)
  rw [hder.deriv]
  field_simp
  ring

/-- For a current ratio 0 < y < 1, the derivative of z = ln(y/(1 − y)) with respect to y is 1/(y(1 − y)). -/
theorem derivative_of_logit_of_current_ratio (h1 : ℝ) (hh1 : 0 < h1) (hne : 1 - h1 ≠ 0) (hne1 : h1 * (1 - h1) ≠ 0) :
    deriv (fun h1 ↦ log (h1 / (1 - h1))) h1 = 1 / (h1 * (1 - h1)) := by
  have hder : HasDerivAt (fun h1 ↦ log (h1 / (1 - h1))) _ h1 :=
    ((hasDerivAt_id' _).fun_div ((hasDerivAt_id' _).const_sub 1) hne).log (by positivity)
  rw [hder.deriv]
  field_simp
  ring

end RecoveryOfTheRingCurrentIn
